import Mathlib

/-!
# Shallow and compact states of a donor electron in a polar crystal

An electron bound to a donor ion in a polar, deformable lattice has the orbital ψ ∝ exp(−r/ρ), with ρ no smaller than a lattice length d. With a = d/ρ and the lattice relaxed for each ρ, its energy is E/B = a² − c·a − g·a³. Here B = ħ²/(2md²) is the kinetic energy at ρ = d, for effective mass m. The term −c·a comes from the donor ion and the ionic polarisation induced by the electron, and −g·a³ from the local strain.

The coefficient c is written cc in the window width, cs in the barrier with a linear term, and ceq = (1 − g)(1 + 3g)/(4g) in the comparison with the compact state a = 1. The symbol s stands for √(1 − 3g·cs); the stationary points of the energy are then a = (1 ± s)/(3g).
-/

open Real

namespace ShallowAndCompactStatesOfA

/-- Without the linear term (c = 0), the energy at a = 2/(3g) is 4/(27g²) in units of B. -/
theorem energy_at_barrier_top_without_linear_term (g : ℝ) (hg : 0 < g) :
    (2 / (3 * g)) ^ 2 - 0 * (2 / (3 * g)) - g * (2 / (3 * g)) ^ 3 = 4 / (27 * g ^ 2) := by
  field_simp
  ring

/-- The bounds g = (2 − cc)/3 and g = 1/(3cc), between which two minima exist when cc < 1, differ by (1 − cc)²/(3cc). -/
theorem width_of_two_minima_window (cc : ℝ) (hcc : 0 < cc) :
    1 / (3 * cc) - (2 - cc) / 3 = (1 - cc) ^ 2 / (3 * cc) := by
  field_simp
  ring

/-- The energy at the barrier top a = (1 + s)/(3g) exceeds that at the shallow state a = (1 − s)/(3g) by 4s³/(27g²) in units of B. -/
theorem barrier_from_shallow_state_with_linear_term (g s cs : ℝ) (hg : 0 < g) (hs : 0 < s) (ecs : cs = (1 - s ^ 2) / (3 * g)) :
    ((1 + s) / (3 * g)) ^ 2 - cs * ((1 + s) / (3 * g)) - g * ((1 + s) / (3 * g)) ^ 3 - (((1 - s) / (3 * g)) ^ 2 - cs * ((1 - s) / (3 * g)) - g * ((1 - s) / (3 * g)) ^ 3) = 4 * s ^ 3 / (27 * g ^ 2) := by
  subst ecs
  field_simp
  ring

/-- When the linear coefficient is ceq, the energy at a = (1 − g)/(2g) equals the energy of the compact state a = 1. -/
theorem shallow_and_compact_energies_equal_at_ceq (g ceq : ℝ) (hg : 0 < g) (eceq : ceq = (1 - g) * (1 + 3 * g) / (4 * g)) :
    ((1 - g) / (2 * g)) ^ 2 - ceq * ((1 - g) / (2 * g)) - g * ((1 - g) / (2 * g)) ^ 3 = 1 ^ 2 - ceq * 1 - g * 1 ^ 3 := by
  subst eceq
  field_simp
  ring

end ShallowAndCompactStatesOfA
